import Mathlib

/-!
# Flicker bands in a rolling shutter: the effect of a second harmonic

A rolling shutter with linear, noiseless pixels exposes each row for a time T. The light is spatially uniform and proportional to 1 + m·cos(ωt) + mb·cos(2ωt+p), with ω = 2πf, 0 < fT < 1 and mb small. Thus mb is the second harmonic's amplitude relative to the mean, and p its phase. Exposure multiplies the fundamental by s₁ = sin(πfT)/(πfT) and the harmonic by ss = sin(2πfT)/(2πfT).

The row signal is proportional to 1 + aa·g, with band profile g = cos(th) + ee·cos(2·th+p). Here th is the flicker phase at mid-exposure, aa = m·s₁ the contrast for sinusoidal light, and ee = mb·ss/(m·s₁) the harmonic's signed amplitude relative to the fundamental in the image. The band contrast C is (max−min)/(max+min) of the row signal; M is the same ratio for the light. The approximate crest position and contrast ratios are taken as given.
-/

open Real

namespace FlickerBandsInARollingShutter

/-- For ee > 0, the derivative of the band profile g with respect to the mid-exposure phase th is −sin(th) − 2·ee·sin(2·th + p). -/
theorem band_profile_slope (ee p th : ℝ) (hee : 0 < ee) :
    deriv (fun th ↦ cos th + ee * cos (2 * th + p)) th = (-sin th) - 2 * ee * sin (2 * th + p) := by
  have hder : HasDerivAt (fun th ↦ cos th + ee * cos (2 * th + p)) _ th :=
    (hasDerivAt_id' _).cos.fun_add ((((hasDerivAt_id' _).const_mul 2).add_const p).cos.const_mul ee)
  rw [hder.deriv]
  ring

/-- The band profile g, evaluated at the approximate crest position th = −2·ee·sin p, has derivative cos p with respect to ee at ee = 0. -/
theorem crest_height_first_order_coefficient (p : ℝ) :
    deriv (fun ee ↦ cos ((-2) * ee * sin p) + ee * cos ((-4) * ee * sin p + p)) 0 = cos p := by
  have hder : HasDerivAt (fun ee ↦ cos ((-2) * ee * sin p) + ee * cos ((-4) * ee * sin p + p)) _ 0 :=
    (((hasDerivAt_id' _).const_mul (-2)).mul_const (sin p)).cos.fun_add ((hasDerivAt_id' _).fun_mul ((((hasDerivAt_id' _).const_mul (-4)).mul_const (sin p)).add_const p).cos)
  rw [hder.deriv]
  norm_num

/-- For aa > 0, the approximation (1 + 2·ee²·sin² p)/(1 + aa·ee·cos p) to C/aa, the band contrast relative to that for sinusoidal light, has derivative −aa·cos p with respect to ee at ee = 0. -/
theorem contrast_ratio_first_order_coefficient (aa p : ℝ) (haa : 0 < aa) (hne : 1 + aa * 0 * cos p ≠ 0) :
    deriv (fun ee ↦ (1 + 2 * ee ^ 2 * (sin p) ^ 2) / (1 + aa * ee * cos p)) 0 = (-aa) * cos p := by
  have hder : HasDerivAt (fun ee ↦ (1 + 2 * ee ^ 2 * (sin p) ^ 2) / (1 + aa * ee * cos p)) _ 0 :=
    (((((hasDerivAt_id' _).fun_pow 2).const_mul 2).mul_const ((sin p) ^ 2)).const_add 1).fun_div ((((hasDerivAt_id' _).const_mul aa).mul_const (cos p)).const_add 1) (by positivity)
  rw [hder.deriv]
  ring

/-- For ss > 0, the approximation (1 + mb·cos p)/(1 + mb·ss·cos p) to C/(M·s₁), the band contrast relative to the light's own modulation depth times s₁, has derivative (1 − ss)·cos p with respect to mb at mb = 0. -/
theorem contrast_over_light_depth_first_order_coefficient (ss p : ℝ) (hss : 0 < ss) (hne : 1 + 0 * ss * cos p ≠ 0) :
    deriv (fun mb ↦ (1 + mb * cos p) / (1 + mb * ss * cos p)) 0 = (1 - ss) * cos p := by
  have hder : HasDerivAt (fun mb ↦ (1 + mb * cos p) / (1 + mb * ss * cos p)) _ 0 :=
    (((hasDerivAt_id' _).mul_const (cos p)).const_add 1).fun_div ((((hasDerivAt_id' _).mul_const ss).mul_const (cos p)).const_add 1) (by positivity)
  rw [hder.deriv]
  ring

end FlickerBandsInARollingShutter
